import Mathlib

/-!
# Capillary pull-in of two elastic walls: load number and tip slope

Two equal, parallel elastic walls (height Hs, thickness Ws, clear gap ds, plane-strain modulus Es = E/(1−ν²)), clamped at the base, bend symmetrically as small-slope plates of stiffness D = Es·Ws³/12. Liquid between them (surface tension gs, gravity neglected) has its meniscus at the top with receding contact angle θ; cs = cos θ, ts = tan θ. Each tip deflects by δ, closing the gap fraction u = 2δ/ds.

With suction p as sole load and tilt neglected, δ = p·Hs⁴/(8D) and p = 2·gs·cs/(ds−2δ), giving 4u(1−u) = Λ, the load number. The pull-in height Hc is the height where Λ = 1; y = Hs/Hc and es = ds/Hc.

Including the meniscus's pull on the edges, with scaled suction P = p·ds/(2·gs·cs), the closed fraction is u = P·y⁴/4 + es·ts·y³/3 and the tip slope is β = P·es·y³/6 + es²·ts·y²/4.
-/

open Real

namespace CapillaryPullInOfTwoElastic

/-- The value 2·gs·cs·Hs⁴/(8D) that the balance of bending and suction gives for δ(ds−2δ), multiplied by 8/ds², equals the load number 24·gs·cs·Hs⁴/(Es·Ws³·ds²). -/
theorem load_number_from_suction_and_plate_stiffness (Hs Ws Es ds gs cs : ℝ) (hHs : 0 < Hs) (hWs : 0 < Ws) (hEs : 0 < Es) (hds : 0 < ds)
    (hgs : 0 < gs) (hcs : 0 < cs) :
    8 / ds ^ 2 * (2 * gs * cs) * Hs ^ 4 / (8 * Es * Ws ^ 3 / 12) = 24 * gs * cs * Hs ^ 4 / (Es * Ws ^ 3 * ds ^ 2) := by
  ring

/-- With the pull on the edges included, inserting the scaled suction P = 4(u − es·ts·y³/3)/y⁴ into the tip slope P·es·y³/6 + es²·ts·y²/4 gives 2·es·u/(3y) + es²·ts·y²/36. -/
theorem tip_slope_with_edge_pull_after_eliminating_suction (y es ts u : ℝ) (hy : 0 < y) (hes : 0 < es) (hts : 0 < ts) (hu : 0 < u) :
    4 * (u - es * ts * y ^ 3 / 3) / y ^ 4 * es * y ^ 3 / 6 + es ^ 2 * ts * y ^ 2 / 4 = 2 * es * u / (3 * y) + es ^ 2 * ts * y ^ 2 / 36 := by
  field_simp
  ring

end CapillaryPullInOfTwoElastic
